import Mathlib

/-!
# Selectivity of etching by fluorine atoms: radical density and temperature

Fluorine atoms of mass mass and number density dens etch two materials, 1 and 2. Gas and surfaces share the temperature temp; kap is Boltzmann's constant and th = kap · temp the thermal energy. The atoms arrive from a Maxwell gas with the flux dens · √(th/(2π · mass)), the same at both surfaces. On material i (1 or 2), a fraction qi · exp(−bi/th) of the arriving atoms ends up in the volatile product, with the constant prefactor qi and the activation energy bi per atom. Removing one formula unit takes wi fluorine atoms, and the solid contains gi formula units per unit volume. Nothing else removes material. The etch rate is the thickness removed per unit time, and the selectivity is the etch rate of material 1 divided by that of material 2.
-/

open Real

namespace SelectivityOfEtchingByFluorineAtoms

/-- The derivative of the selectivity with respect to the fluorine-atom density, at fixed temperature, is zero. -/
theorem deriv_selectivity_wrt_density_eq_zero (mass th q1 q2 g1 g2 b1 b2 w1 w2 dens : ℝ) (hmass : 0 < mass) (hth : 0 < th)
    (hq1 : 0 < q1) (hq2 : 0 < q2) (hg1 : 0 < g1) (hg2 : 0 < g2) (hb1 : 0 < b1) (hb2 : 0 < b2)
    (hw1 : 0 < w1) (hw2 : 0 < w2) (hdens : 0 < dens) :
    deriv (fun dens ↦ q1 * dens * √(th / (2 * π * mass)) * exp ((-b1) / th) / (w1 * g1) / (q2 * dens * √(th / (2 * π * mass)) * exp ((-b2) / th) / (w2 * g2))) dens = 0 := by
  have hder : HasDerivAt (fun dens ↦ q1 * dens * √(th / (2 * π * mass)) * exp ((-b1) / th) / (w1 * g1) / (q2 * dens * √(th / (2 * π * mass)) * exp ((-b2) / th) / (w2 * g2))) _ dens :=
    (((((hasDerivAt_id' _).const_mul q1).mul_const (√(th / (2 * π * mass)))).mul_const (exp ((-b1) / th))).div_const (w1 * g1)).fun_div (((((hasDerivAt_id' _).const_mul q2).mul_const (√(th / (2 * π * mass)))).mul_const (exp ((-b2) / th))).div_const (w2 * g2)) (by positivity)
  rw [hder.deriv]
  ring

/-- The derivative of the logarithm of the selectivity with respect to temperature, at fixed fluorine-atom density, is minus the activation energy difference b2 − b1 divided by Boltzmann's constant times the temperature squared. -/
theorem deriv_log_selectivity_wrt_temperature (mass q1 q2 g1 g2 b1 b2 w1 w2 dens temp kap : ℝ) (hmass : 0 < mass) (hq1 : 0 < q1)
    (hq2 : 0 < q2) (hg1 : 0 < g1) (hg2 : 0 < g2) (hb1 : 0 < b1) (hb2 : 0 < b2) (hw1 : 0 < w1)
    (hw2 : 0 < w2) (hdens : 0 < dens) (htemp : 0 < temp) (hkap : 0 < kap) :
    deriv (fun temp ↦ log (q1 * dens * √(kap * temp / (2 * π * mass)) * exp ((-b1) / (kap * temp)) / (w1 * g1) / (q2 * dens * √(kap * temp / (2 * π * mass)) * exp ((-b2) / (kap * temp)) / (w2 * g2)))) temp = (-(b2 - b1)) / (kap * temp ^ 2) := by
  have hder : HasDerivAt (fun temp ↦ log (q1 * dens * √(kap * temp / (2 * π * mass)) * exp ((-b1) / (kap * temp)) / (w1 * g1) / (q2 * dens * √(kap * temp / (2 * π * mass)) * exp ((-b2) / (kap * temp)) / (w2 * g2)))) _ temp :=
    ((((((((hasDerivAt_id' _).const_mul kap).div_const (2 * π * mass)).sqrt (by positivity)).const_mul (q1 * dens)).fun_mul ((hasDerivAt_const _ (-b1)).fun_div ((hasDerivAt_id' _).const_mul kap) (by positivity)).exp).div_const (w1 * g1)).fun_div (((((((hasDerivAt_id' _).const_mul kap).div_const (2 * π * mass)).sqrt (by positivity)).const_mul (q2 * dens)).fun_mul ((hasDerivAt_const _ (-b2)).fun_div ((hasDerivAt_id' _).const_mul kap) (by positivity)).exp).div_const (w2 * g2)) (by positivity)).log (by positivity)
  rw [hder.deriv]
  field_simp
  ring

end SelectivityOfEtchingByFluorineAtoms
